import Mathlib

/-!
# Cascade laser: gain and effective lifetime

Each period of a cascade laser has an upper laser level 3, a lower laser level 2 and an extraction level 1. All current enters level 3, without thermal return. The laser field is weak and at the line centre.

Level 3 decays to level 2 with time t32 and to level 1 with time t31, in total with lifetime t3; level 2 decays to level 1 with time t2. The effective time te = t3 (1 − t2/t32) is the inversion per electron flux injected.

For the gain, dn1 is the inversion (sheet density of level 3 minus level 2, per period), lp1 the period length, z1 the matrix element of position along the growth axis between levels 3 and 2, g2 the full linewidth at half maximum as an energy, f1 the field amplitude, la the vacuum wavelength, n1 the refractive index, q1 the elementary charge, hb ħ, e1 the vacuum permittivity and cs the vacuum speed of light.
-/

open Real

namespace CascadeLaserGainAndEffectiveLifetime

/-- The power released per volume by stimulated transitions, divided by the intensity of the wave, equals 4π q1² z1² dn1 / (e1 n1 la lp1 g2). The field amplitude cancels. -/
theorem gain_from_released_power_over_intensity (hb q1 f1 z1 g2 dn1 lp1 n1 e1 cs la : ℝ) (hhb : 0 < hb) (hq1 : 0 < q1) (hf1 : 0 < f1)
    (hz1 : 0 < z1) (hg2 : 0 < g2) (hdn1 : 0 < dn1) (hlp1 : 0 < lp1) (hn1 : 0 < n1)
    (he1 : 0 < e1) (hcs : 0 < cs) (hla : 0 < la) :
    hb * 2 * π * cs / la * (q1 ^ 2 * f1 ^ 2 * z1 ^ 2 / (hb * g2)) * dn1 / lp1 / (n1 * e1 * cs * f1 ^ 2 / 2) = 4 * π * q1 ^ 2 * z1 ^ 2 * dn1 / (e1 * n1 * la * lp1 * g2) := by
  field_simp
  ring

/-- When the two decay rates of level 3 add to 1/t3, the effective time equals t31 (t32 − t2) / (t31 + t32). -/
theorem effective_time_from_decay_times (t31 t32 t2 t3 te : ℝ) (ht31 : 0 < t31) (ht32 : 0 < t32) (ht2 : 0 < t2)
    (et3 : t3 = 1 / (1 / t32 + 1 / t31)) (ete : te = t3 * (1 - t2 / t32)) :
    te = t31 * (t32 - t2) / (t31 + t32) := by
  subst ete et3
  field_simp

/-- The derivative of the effective time with respect to the decay time t2 of the lower laser level, at fixed t31 and t32, is −t31 / (t31 + t32). -/
theorem deriv_effective_time_wrt_lower_level_lifetime (t31 t32 t2 : ℝ) (ht31 : 0 < t31) (ht32 : 0 < t32) (ht2 : 0 < t2) :
    deriv (fun t2 ↦ 1 / (1 / t32 + 1 / t31) * (1 - t2 / t32)) t2 = (-t31) / (t31 + t32) := by
  have hder : HasDerivAt (fun t2 ↦ 1 / (1 / t32 + 1 / t31) * (1 - t2 / t32)) _ t2 :=
    (((hasDerivAt_id' _).div_const t32).const_sub 1).const_mul (1 / (1 / t32 + 1 / t31))
  rw [hder.deriv]
  field_simp

end CascadeLaserGainAndEffectiveLifetime
